import Mathlib

/-!
# Carrier response and static screening of the long-range phonon vertex in a doped polar semiconductor

In an n-type polar semiconductor, a longitudinal phonon of wavevector q and angular frequency ω acts on the free carriers through its macroscopic potential. The carriers have mass m, parabolic valleys and no collisions.

In the first theorem, w is ω, x is the product qu with u the carrier velocity along the wavevector, and b = ħq²/(2m) is the recoil frequency.

In the second theorem, t is the wavevector q and x is the static screening wavevector q_s. The long-range vertex is taken at fixed ionic displacement and without its constant prefactor: it is 1/t in the undoped crystal and t/(t² + x²) with static carrier screening.
-/

open Real

namespace CarrierResponseAndStaticScreeningOf

/-- For a carrier of given velocity, the difference of the two response terms 1/(ω − qu − b) and 1/(ω − qu + b) equals 2b/((ω − qu)² − b²), where none of the denominators vanishes. -/
theorem carrier_response_terms_combine (x w b : ℝ) (hx : 0 < x) (hw : 0 < w) (hb : 0 < b) (hne : w - x - b ≠ 0)
    (hne1 : w - x + b ≠ 0) (hne2 : (w - x) ^ 2 - b ^ 2 ≠ 0) :
    1 / (w - x - b) - 1 / (w - x + b) = 2 * b / ((w - x) ^ 2 - b ^ 2) := by
  field_simp
  ring

/-- The undoped vertex minus the statically screened vertex equals q_s²/(q(q² + q_s²)). -/
theorem undoped_minus_static_screened_vertex (x t : ℝ) (hx : 0 < x) (ht : 0 < t) :
    1 / t - t / (t ^ 2 + x ^ 2) = x ^ 2 / (t * (t ^ 2 + x ^ 2)) := by
  field_simp
  ring

end CarrierResponseAndStaticScreeningOf
